import Mathlib

/-!
# Hall density and Hall mobility of a GaN film on a degenerate layer

An n-type GaN film (layer 1) and a degenerate layer (layer 2) conduct in parallel in a Hall bar. Both contain Drude electrons (charge −e) and share one in-plane electric field (Ex, Ey); no net current flows sideways. a1, a2 are the sheet densities, u1, u2 the field-independent mobilities, b the perpendicular magnetic field, all positive. The total sheet current is e(Sx·Ex−Ax·Ey, Ax·Ex+Sx·Ey), so Sx and Ax are the longitudinal and Hall sheet conductivities divided by e. P0, P1, P2 are the sums a1·u1ʲ+a2·u2ʲ for j = 0, 1, 2. Den is the common denominator (1+u1²b²)(1+u2²b²); k1, k2, k3 are coefficients of b² defined in the hypotheses. nHs = P1²/P2 and uHs = P2/P1 are the low-field Hall sheet density and Hall mobility. s = a1·u1/(a2·u2) is the zero-field conductance ratio and k = u1/u2 the mobility ratio.
-/

open Real

namespace HallDensityAndHallMobilityOf

/-- The longitudinal sheet conductivity of the two layers, divided by e, equals P1(1 + k1·b²)/Den. -/
theorem longitudinal_conductivity_over_common_denominator (a1 a2 u1 u2 b Den P1 Sx k1 : ℝ) (ha1 : 0 < a1) (ha2 : 0 < a2) (hu1 : 0 < u1)
    (hu2 : 0 < u2) (hb : 0 < b) (eDen : Den = (1 + u1 ^ 2 * b ^ 2) * (1 + u2 ^ 2 * b ^ 2))
    (eP1 : P1 = a1 * u1 + a2 * u2)
    (eSx : Sx = a1 * u1 / (1 + u1 ^ 2 * b ^ 2) + a2 * u2 / (1 + u2 ^ 2 * b ^ 2))
    (ek1 : k1 = (a1 * u1 * u2 ^ 2 + a2 * u2 * u1 ^ 2) / P1) :
    Sx = P1 * (1 + k1 * b ^ 2) / Den := by
  subst ek1 eSx eP1 eDen
  field_simp
  ring

/-- The Hall sheet conductivity of the two layers, divided by e, equals b·P2(1 + k2·b²)/Den. -/
theorem hall_conductivity_over_common_denominator (a1 a2 u1 u2 b Ax Den P2 P0 k2 : ℝ) (ha1 : 0 < a1) (ha2 : 0 < a2) (hu1 : 0 < u1)
    (hu2 : 0 < u2) (hb : 0 < b)
    (eAx : Ax = b * (a1 * u1 ^ 2 / (1 + u1 ^ 2 * b ^ 2) + a2 * u2 ^ 2 / (1 + u2 ^ 2 * b ^ 2)))
    (eDen : Den = (1 + u1 ^ 2 * b ^ 2) * (1 + u2 ^ 2 * b ^ 2))
    (eP2 : P2 = a1 * u1 ^ 2 + a2 * u2 ^ 2) (eP0 : P0 = a1 + a2)
    (ek2 : k2 = u1 ^ 2 * u2 ^ 2 * P0 / P2) :
    Ax = b * P2 * (1 + k2 * b ^ 2) / Den := by
  subst ek2 eP0 eP2 eDen eAx
  field_simp
  ring

/-- The sum of the squares of the longitudinal and Hall sheet conductivities, divided by e², equals P1²(1 + k3·b²)/Den. -/
theorem sum_of_squared_conductivities (a1 a2 u1 u2 b Ax Den P1 Sx P0 k3 : ℝ) (ha1 : 0 < a1) (ha2 : 0 < a2) (hu1 : 0 < u1)
    (hu2 : 0 < u2) (hb : 0 < b)
    (eAx : Ax = b * (a1 * u1 ^ 2 / (1 + u1 ^ 2 * b ^ 2) + a2 * u2 ^ 2 / (1 + u2 ^ 2 * b ^ 2)))
    (eDen : Den = (1 + u1 ^ 2 * b ^ 2) * (1 + u2 ^ 2 * b ^ 2)) (eP1 : P1 = a1 * u1 + a2 * u2)
    (eSx : Sx = a1 * u1 / (1 + u1 ^ 2 * b ^ 2) + a2 * u2 / (1 + u2 ^ 2 * b ^ 2))
    (eP0 : P0 = a1 + a2) (ek3 : k3 = u1 ^ 2 * u2 ^ 2 * P0 ^ 2 / P1 ^ 2) :
    Sx ^ 2 + Ax ^ 2 = P1 ^ 2 * (1 + k3 * b ^ 2) / Den := by
  subst ek3 eP0 eSx eP1 eDen eAx
  field_simp
  ring

/-- The Hall sheet density at field b, given by b(Sx² + Ax²)/Ax, equals the low-field value P1²/P2 times (1 + k3·b²)/(1 + k2·b²). -/
theorem hall_density_at_finite_field (a1 a2 u1 u2 b Ax P1 P2 Sx P0 k2 k3 : ℝ) (ha1 : 0 < a1) (ha2 : 0 < a2) (hu1 : 0 < u1)
    (hu2 : 0 < u2) (hb : 0 < b)
    (eAx : Ax = b * (a1 * u1 ^ 2 / (1 + u1 ^ 2 * b ^ 2) + a2 * u2 ^ 2 / (1 + u2 ^ 2 * b ^ 2)))
    (eP1 : P1 = a1 * u1 + a2 * u2) (eP2 : P2 = a1 * u1 ^ 2 + a2 * u2 ^ 2)
    (eSx : Sx = a1 * u1 / (1 + u1 ^ 2 * b ^ 2) + a2 * u2 / (1 + u2 ^ 2 * b ^ 2))
    (eP0 : P0 = a1 + a2) (ek2 : k2 = u1 ^ 2 * u2 ^ 2 * P0 / P2)
    (ek3 : k3 = u1 ^ 2 * u2 ^ 2 * P0 ^ 2 / P1 ^ 2) :
    b * (Sx ^ 2 + Ax ^ 2) / Ax = P1 ^ 2 / P2 * (1 + k3 * b ^ 2) / (1 + k2 * b ^ 2) := by
  subst ek3 ek2 eP0 eSx eP2 eP1 eAx
  field_simp
  ring

/-- The Hall mobility at field b, given by Ax/(b·Sx), equals the low-field value P2/P1 times (1 + k2·b²)/(1 + k1·b²). -/
theorem hall_mobility_at_finite_field (a1 a2 u1 u2 b Ax P1 P2 Sx k1 P0 k2 : ℝ) (ha1 : 0 < a1) (ha2 : 0 < a2) (hu1 : 0 < u1)
    (hu2 : 0 < u2) (hb : 0 < b)
    (eAx : Ax = b * (a1 * u1 ^ 2 / (1 + u1 ^ 2 * b ^ 2) + a2 * u2 ^ 2 / (1 + u2 ^ 2 * b ^ 2)))
    (eP1 : P1 = a1 * u1 + a2 * u2) (eP2 : P2 = a1 * u1 ^ 2 + a2 * u2 ^ 2)
    (eSx : Sx = a1 * u1 / (1 + u1 ^ 2 * b ^ 2) + a2 * u2 / (1 + u2 ^ 2 * b ^ 2))
    (ek1 : k1 = (a1 * u1 * u2 ^ 2 + a2 * u2 * u1 ^ 2) / P1) (eP0 : P0 = a1 + a2)
    (ek2 : k2 = u1 ^ 2 * u2 ^ 2 * P0 / P2) :
    Ax / (b * Sx) = P2 / P1 * (1 + k2 * b ^ 2) / (1 + k1 * b ^ 2) := by
  subst ek2 eP0 ek1 eSx eP2 eP1 eAx
  field_simp
  ring

/-- The sum of the two sheet densities minus the low-field Hall density equals a1·a2(u1 − u2)²/P2. -/
theorem total_density_minus_hall_density (a1 a2 u1 u2 P2 P1 nHs : ℝ) (ha1 : 0 < a1) (ha2 : 0 < a2) (hu1 : 0 < u1) (hu2 : 0 < u2)
    (eP2 : P2 = a1 * u1 ^ 2 + a2 * u2 ^ 2) (eP1 : P1 = a1 * u1 + a2 * u2)
    (enHs : nHs = P1 ^ 2 / P2) :
    a1 + a2 - nHs = a1 * a2 * (u1 - u2) ^ 2 / P2 := by
  subst enHs eP1 eP2
  field_simp
  ring

/-- The film mobility minus the low-field Hall mobility equals the mobility difference u1 − u2 times the degenerate layer's share a2·u2/P1 of the zero-field conductance. -/
theorem film_mobility_minus_hall_mobility (a1 a2 u1 u2 P1 P2 uHs : ℝ) (ha1 : 0 < a1) (ha2 : 0 < a2) (hu1 : 0 < u1) (hu2 : 0 < u2)
    (eP1 : P1 = a1 * u1 + a2 * u2) (eP2 : P2 = a1 * u1 ^ 2 + a2 * u2 ^ 2)
    (euHs : uHs = P2 / P1) :
    u1 - uHs = a2 * u2 / P1 * (u1 - u2) := by
  subst euHs eP2 eP1
  field_simp
  ring

/-- The film mobility is recovered from the low-field Hall density and mobility and the degenerate layer's density and mobility as (nHs·uHs² − a2·u2²)/(nHs·uHs − a2·u2), for a nonzero denominator. -/
theorem film_mobility_from_hall_data (a1 a2 u1 u2 P1 P2 nHs uHs : ℝ) (ha1 : 0 < a1) (ha2 : 0 < a2) (hu1 : 0 < u1)
    (hu2 : 0 < u2) (hne : nHs * uHs - a2 * u2 ≠ 0) (eP1 : P1 = a1 * u1 + a2 * u2)
    (eP2 : P2 = a1 * u1 ^ 2 + a2 * u2 ^ 2) (enHs : nHs = P1 ^ 2 / P2) (euHs : uHs = P2 / P1) :
    (nHs * uHs ^ 2 - a2 * u2 ^ 2) / (nHs * uHs - a2 * u2) = u1 := by
  subst euHs enHs eP2 eP1
  field_simp
  ring

/-- The film's sheet density is recovered from the low-field Hall density and mobility and the degenerate layer's density and mobility as (nHs·uHs − a2·u2)²/(nHs·uHs² − a2·u2²), for a nonzero denominator. -/
theorem film_density_from_hall_data (a1 a2 u1 u2 P1 P2 nHs uHs : ℝ) (ha1 : 0 < a1) (ha2 : 0 < a2) (hu1 : 0 < u1)
    (hu2 : 0 < u2) (hne : nHs * uHs ^ 2 - a2 * u2 ^ 2 ≠ 0) (eP1 : P1 = a1 * u1 + a2 * u2)
    (eP2 : P2 = a1 * u1 ^ 2 + a2 * u2 ^ 2) (enHs : nHs = P1 ^ 2 / P2) (euHs : uHs = P2 / P1) :
    (nHs * uHs - a2 * u2) ^ 2 / (nHs * uHs ^ 2 - a2 * u2 ^ 2) = a1 := by
  subst euHs enHs eP2 eP1
  field_simp
  ring

/-- With the film's sheet density written as s·a2/k and its mobility as k·u2, the low-field Hall mobility equals u2(1 + k·s)/(1 + s). -/
theorem hall_mobility_in_terms_of_ratios (a2 u2 s k : ℝ) (ha2 : 0 < a2) (hu2 : 0 < u2) (hs : 0 < s) (hk : 0 < k) :
    (s * a2 / k * (k * u2) ^ 2 + a2 * u2 ^ 2) / (s * a2 / k * (k * u2) + a2 * u2) = u2 * (1 + k * s) / (1 + s) := by
  field_simp
  ring

/-- With the film's sheet density written as s·a2/k and its mobility as k·u2, the low-field Hall density equals a2(1 + s)²/(1 + k·s). -/
theorem hall_density_in_terms_of_ratios (a2 u2 s k : ℝ) (ha2 : 0 < a2) (hu2 : 0 < u2) (hs : 0 < s) (hk : 0 < k) :
    (s * a2 / k * (k * u2) + a2 * u2) ^ 2 / (s * a2 / k * (k * u2) ^ 2 + a2 * u2 ^ 2) = a2 * (1 + s) ^ 2 / (1 + k * s) := by
  field_simp
  ring

/-- The relative shift of the low-field Hall density from the degenerate layer's sheet density, (1 + s)²/(1 + k·s) − 1, equals s(2 + s − k)/(1 + k·s). -/
theorem relative_shift_of_hall_density (s k : ℝ) (hs : 0 < s) (hk : 0 < k) :
    (1 + s) ^ 2 / (1 + k * s) - 1 = s * (2 + s - k) / (1 + k * s) := by
  field_simp
  ring

end HallDensityAndHallMobilityOf
